import Mathlib

/-!
# Electron contribution to the reduced mass of two separated atoms

Two nuclei of masses A and B are far apart and carry nA and nB electrons. The electrons follow their own nuclei, so to first order in the electron mass x the masses for relative motion are the atomic masses A + nA·x and B + nB·x. The bare nuclei have reduced mass μ = AB/(A + B). A relative displacement moves the nuclei in opposite directions, by the fractions w_A = B/(A + B) and w_B = A/(A + B) of that displacement. The derivative of the atomic reduced mass with respect to x at x = 0 is the first-order increase of μ per unit electron mass. The quantities A, B, nA and nB are positive real numbers.
-/

open Real

namespace ElectronContributionToTheReducedMass

/-- The derivative of the reduced mass of the two atoms with respect to the electron mass x, at x = 0, is w_A²·nA + w_B²·nB. -/
theorem reduced_mass_derivative_in_electron_mass (A B nA nB : ℝ) (hA : 0 < A) (hB : 0 < B) (hnA : 0 < nA) (hnB : 0 < nB)
    (hne : A + B + (nA + nB) * 0 ≠ 0) :
    deriv (fun x ↦ (A + nA * x) * (B + nB * x) / (A + B + (nA + nB) * x)) 0 = (B / (A + B)) ^ 2 * nA + (A / (A + B)) ^ 2 * nB := by
  have hder : HasDerivAt (fun x ↦ (A + nA * x) * (B + nB * x) / (A + B + (nA + nB) * x)) _ 0 :=
    ((((hasDerivAt_id' _).const_mul nA).const_add A).fun_mul (((hasDerivAt_id' _).const_mul nB).const_add B)).fun_div (((hasDerivAt_id' _).const_mul (nA + nB)).const_add (A + B)) (by positivity)
  rw [hder.deriv]
  field_simp
  ring

/-- The increase per unit electron mass, w_A²·nA + w_B²·nB, divided by the nuclear reduced mass μ, equals the average of the atoms' fractional increases per unit electron mass, nA/A and nB/B, with weights w_A and w_B. -/
theorem fractional_increase_is_weighted_average_of_atomic_increases (A B nA nB : ℝ) (hA : 0 < A) (hB : 0 < B) (hnA : 0 < nA) (hnB : 0 < nB) :
    ((B / (A + B)) ^ 2 * nA + (A / (A + B)) ^ 2 * nB) * (A + B) / (A * B) = B / (A + B) * nA / A + A / (A + B) * nB / B := by
  field_simp

/-- The sum w_A² + w_B² exceeds 1/2 by (A − B)²/(2(A + B)²), which vanishes for equal nuclear masses. -/
theorem excess_of_squared_weights_over_one_half (A B : ℝ) (hA : 0 < A) (hB : 0 < B) :
    (B / (A + B)) ^ 2 + (A / (A + B)) ^ 2 - 1 / 2 = (A - B) ^ 2 / (2 * (A + B) ^ 2) := by
  field_simp
  ring

/-- For two nuclei of equal mass A, with one electron of mass x added to one of them, the derivative of the reduced mass with respect to x at x = 0 is 1/4. -/
theorem reduced_mass_derivative_equal_nuclei_one_electron (A : ℝ) (hA : 0 < A) (hne : 2 * A + 0 ≠ 0) :
    deriv (fun x ↦ A * (A + x) / (2 * A + x)) 0 = 1 / 4 := by
  have hder : HasDerivAt (fun x ↦ A * (A + x) / (2 * A + x)) _ 0 :=
    (((hasDerivAt_id' _).const_add A).const_mul A).fun_div ((hasDerivAt_id' _).const_add (2 * A)) (by positivity)
  rw [hder.deriv]
  field_simp
  ring

end ElectronContributionToTheReducedMass
